import Mathlib

/-!
# Breathing frequency of an attractive Bose–Einstein condensate

A zero-temperature condensate with attractive contact interactions sits in an isotropic harmonic trap of angular frequency ω₀ and obeys the Gross–Pitaevskii equation. The cloud is assumed to be spherical and to breathe without changing shape: its density is b⁻³n₀(r/b), where b is a dimensionless scale factor and n₀ a reference profile. For this profile, K0 is the kinetic energy per atom, U0 the trap energy per atom, and W0 the magnitude of the interaction energy per atom, which is −W0. Energies are in units of ħω₀, times in units of 1/ω₀.

The virial identity and the continuity equation give the equation of motion, taken here as a premise:

U0·d²b/dt² = F(b), with F(b) = K0/b³ − U0·b − 3·W0/(2b⁴).

Thus F acts as a force and U0 as a mass. If b = 1 is an equilibrium, the squared breathing frequency is −F′(1)/U0 in units of ω₀², where F′ = dF/db.
-/

open Real

namespace BreathingFrequencyOfAnAttractiveBose

/-- If W0 = 2(K0 − U0)/3, the force F on the scale factor vanishes at b = 1. -/
theorem force_vanishes_at_virial_balance (K0 U0 : ℝ) (hK0 : 0 < K0) (hU0 : 0 < U0) :
    K0 / 1 ^ 3 - U0 * 1 - 3 * (2 * (K0 - U0) / 3) / (2 * 1 ^ 4) = 0 := by
  ring

/-- The stiffness −dF/db at b = 1 equals 3·K0 + U0 − 6·W0. -/
theorem breathing_stiffness_eq (K0 U0 W0 : ℝ) (hK0 : 0 < K0) (hU0 : 0 < U0) (hW0 : 0 < W0) :
    -deriv (fun b ↦ K0 / b ^ 3 - U0 * b - 3 * W0 / (2 * b ^ 4)) 1 = 3 * K0 + U0 - 6 * W0 := by
  have hder : HasDerivAt (fun b ↦ K0 / b ^ 3 - U0 * b - 3 * W0 / (2 * b ^ 4)) _ 1 :=
    (((hasDerivAt_const _ K0).fun_div ((hasDerivAt_id' _).fun_pow 3) (by positivity)).fun_sub ((hasDerivAt_id' _).const_mul U0)).fun_sub ((hasDerivAt_const _ (3 * W0)).fun_div (((hasDerivAt_id' _).fun_pow 4).const_mul 2) (by positivity))
  rw [hder.deriv]
  ring

/-- With the equilibrium value W0 = 2(K0 − U0)/3, the stiffness −dF/db at b = 1 divided by U0, which is the squared breathing frequency in units of ω₀², equals 5 − K0/U0. -/
theorem breathing_frequency_sq_eq_five_sub_energy_ratio (K0 U0 : ℝ) (hK0 : 0 < K0) (hU0 : 0 < U0) :
    (-deriv (fun b ↦ K0 / b ^ 3 - U0 * b - 3 * (2 * (K0 - U0) / 3) / (2 * b ^ 4)) 1) / U0 = 5 - K0 / U0 := by
  have hder : HasDerivAt (fun b ↦ K0 / b ^ 3 - U0 * b - 3 * (2 * (K0 - U0) / 3) / (2 * b ^ 4)) _ 1 :=
    (((hasDerivAt_const _ K0).fun_div ((hasDerivAt_id' _).fun_pow 3) (by positivity)).fun_sub ((hasDerivAt_id' _).const_mul U0)).fun_sub ((hasDerivAt_const _ (3 * (2 * (K0 - U0) / 3))).fun_div (((hasDerivAt_id' _).fun_pow 4).const_mul 2) (by positivity))
  rw [hder.deriv]
  field_simp
  ring

end BreathingFrequencyOfAnAttractiveBose
